import Mathlib

/-!
# Viscosity of a binary gas mixture under Wilke's rule: composition derivative and stationary value

A dilute mixture of carrier gas 1 and precursor gas 2 has a viscosity η that obeys Wilke's rule. The molar masses are M₁ and M₂, the mole fractions x₁ and x₂, and the pure-gas viscosities at the mixture temperature η₁ and η₂. With r = x₂/x₁, bt = √(M₂/M₁), sg = √(bt·η₁/η₂) and qt = (1 + sg)²/√(8(1 + bt²)), the rule reads η/η₁ = 1/(1 + bt·qt·r) + bt·r/(sg²·r + qt). The first term is the contribution of gas 1, the second that of gas 2. The value of r at which dη/dr vanishes is rs, and top is η/η₁ at rs. This point is a maximum if qt < 1 and bt·qt < sg². The theorems treat sg, bt and qt as independent positive numbers.
-/

open Real

namespace ViscosityOfABinaryGasMixture

/-- The derivative of η/η₁ with respect to the mole ratio r is bt·qt times the difference of the inverse squares of the two denominators in Wilke's rule. -/
theorem deriv_reduced_viscosity_wrt_mole_ratio (r sg bt qt : ℝ) (hr : 0 < r) (hsg : 0 < sg) (hbt : 0 < bt) (hqt : 0 < qt) :
    deriv (fun r ↦ 1 / (1 + bt * qt * r) + bt * r / (sg ^ 2 * r + qt)) r = bt * qt * (1 / (sg ^ 2 * r + qt) ^ 2 - 1 / (1 + bt * qt * r) ^ 2) := by
  have hder : HasDerivAt (fun r ↦ 1 / (1 + bt * qt * r) + bt * r / (sg ^ 2 * r + qt)) _ r :=
    ((hasDerivAt_const _ 1).fun_div (((hasDerivAt_id' _).const_mul (bt * qt)).const_add 1) (by positivity)).fun_add (((hasDerivAt_id' _).const_mul bt).fun_div (((hasDerivAt_id' _).const_mul (sg ^ 2)).add_const qt) (by positivity))
  rw [hder.deriv]
  ring

/-- The difference 8(1 + sg⁴) − (1 + sg)⁴ equals (sg − 1)² times the quadratic 7sg² + 10sg + 7. -/
theorem quartic_difference_factorisation (sg : ℝ) (hsg : 0 < sg) :
    8 * (1 + sg ^ 4) - (1 + sg) ^ 4 = (sg - 1) ^ 2 * (7 * sg ^ 2 + 10 * sg + 7) := by
  ring

/-- At the mole ratio rs, the denominator of the carrier's term in the viscosity equals (sg² − bt·qt²)/(sg² − bt·qt). -/
theorem carrier_denominator_at_stationary_ratio (sg bt qt rs : ℝ) (hsg : 0 < sg) (hbt : 0 < bt) (hqt : 0 < qt)
    (hne : sg ^ 2 - bt * qt ≠ 0) (ers : rs = (1 - qt) / (sg ^ 2 - bt * qt)) :
    1 + bt * qt * rs = (sg ^ 2 - bt * qt ^ 2) / (sg ^ 2 - bt * qt) := by
  subst ers
  field_simp
  ring

/-- At the mole ratio rs, the denominator of the precursor's term in the viscosity equals (sg² − bt·qt²)/(sg² − bt·qt). -/
theorem precursor_denominator_at_stationary_ratio (sg bt qt rs : ℝ) (hsg : 0 < sg) (hbt : 0 < bt) (hqt : 0 < qt)
    (hne : sg ^ 2 - bt * qt ≠ 0) (ers : rs = (1 - qt) / (sg ^ 2 - bt * qt)) :
    sg ^ 2 * rs + qt = (sg ^ 2 - bt * qt ^ 2) / (sg ^ 2 - bt * qt) := by
  subst ers
  grind

/-- At the mole ratio rs, the mixture viscosity divided by that of the pure carrier is (sg² + bt − 2·bt·qt)/(sg² − bt·qt²). -/
theorem reduced_viscosity_at_stationary_ratio (sg bt qt rs top : ℝ) (hsg : 0 < sg) (hbt : 0 < bt) (hqt : 0 < qt)
    (hne : sg ^ 2 - bt * qt ≠ 0) (hne1 : sg ^ 2 - bt * qt ^ 2 ≠ 0)
    (hne2 : 1 + bt * qt * rs ≠ 0) (hne3 : sg ^ 2 * rs + qt ≠ 0)
    (ers : rs = (1 - qt) / (sg ^ 2 - bt * qt))
    (etop : top = (sg ^ 2 + bt - 2 * bt * qt) / (sg ^ 2 - bt * qt ^ 2)) :
    1 / (1 + bt * qt * rs) + bt * rs / (sg ^ 2 * rs + qt) = top := by
  subst etop ers
  grind

/-- The viscosity at rs minus that of the pure carrier, in units of η₁, is bt·(1 − qt)²/(sg² − bt·qt²). -/
theorem stationary_viscosity_excess_over_carrier (sg bt qt top : ℝ) (hsg : 0 < sg) (hbt : 0 < bt) (hqt : 0 < qt)
    (hne : sg ^ 2 - bt * qt ^ 2 ≠ 0)
    (etop : top = (sg ^ 2 + bt - 2 * bt * qt) / (sg ^ 2 - bt * qt ^ 2)) :
    top - 1 = bt * (1 - qt) ^ 2 / (sg ^ 2 - bt * qt ^ 2) := by
  subst etop
  field_simp
  ring

/-- The viscosity at rs minus that of the pure precursor, in units of η₁, is (sg² − bt·qt)²/(sg²·(sg² − bt·qt²)). -/
theorem stationary_viscosity_excess_over_precursor (sg bt qt top : ℝ) (hsg : 0 < sg) (hbt : 0 < bt) (hqt : 0 < qt)
    (hne : sg ^ 2 - bt * qt ^ 2 ≠ 0) (hne1 : sg ^ 2 * (sg ^ 2 - bt * qt ^ 2) ≠ 0)
    (etop : top = (sg ^ 2 + bt - 2 * bt * qt) / (sg ^ 2 - bt * qt ^ 2)) :
    top - bt / sg ^ 2 = (sg ^ 2 - bt * qt) ^ 2 / (sg ^ 2 * (sg ^ 2 - bt * qt ^ 2)) := by
  subst etop
  field_simp
  ring

end ViscosityOfABinaryGasMixture
